import Mathlib

/-!
# End slopes of the surface potential in a subthreshold MOSFET channel

In an n-channel MOSFET below threshold, x runs along the channel from the source (x = 0) to the drain (x = L). Assume a fixed depletion depth W_d, no mobile charge in the depleted layer, and a depth-averaged lateral curvature of the potential equal to its surface value. The excess u of the surface potential over that of a very long channel then obeys u″ = u/lam². Here lam = √(ε_s t_ox W_d/ε_ox), with oxide thickness t_ox and semiconductor and oxide permittivities ε_s and ε_ox. The end values are u(0) = A, the source potential minus the long-channel surface potential, and u(L) = B = A + V_D, where V_D is the voltage of the drain end relative to the source end. The theorems start from the solution

u(x) = [A sinh((L − x)/lam) + B sinh(x/lam)]/sinh(L/lam),

with A, B, L and lam positive.
-/

open Real

namespace EndSlopesOfTheSurfacePotential

/-- At the source end, x = 0, the derivative of the excess surface potential u with respect to x is (B − A cosh(L/lam))/(lam sinh(L/lam)). -/
theorem excess_surface_potential_slope_at_source (A B L lam : ℝ) (hA : 0 < A) (hB : 0 < B) (hL : 0 < L) (hlam : 0 < lam) :
    deriv (fun x ↦ (A * sinh ((L - x) / lam) + B * sinh (x / lam)) / sinh (L / lam)) 0 = (B - A * cosh (L / lam)) / (lam * sinh (L / lam)) := by
  have hder : HasDerivAt (fun x ↦ (A * sinh ((L - x) / lam) + B * sinh (x / lam)) / sinh (L / lam)) _ 0 :=
    (((((hasDerivAt_id' _).const_sub L).div_const lam).sinh.const_mul A).fun_add (((hasDerivAt_id' _).div_const lam).sinh.const_mul B)).div_const (sinh (L / lam))
  rw [hder.deriv]
  simp
  ring

/-- At the drain end, x = L, the derivative of the excess surface potential u with respect to x is (B cosh(L/lam) − A)/(lam sinh(L/lam)). -/
theorem excess_surface_potential_slope_at_drain (A B L lam : ℝ) (hA : 0 < A) (hB : 0 < B) (hL : 0 < L) (hlam : 0 < lam) :
    deriv (fun x ↦ (A * sinh ((L - x) / lam) + B * sinh (x / lam)) / sinh (L / lam)) L = (B * cosh (L / lam) - A) / (lam * sinh (L / lam)) := by
  have hder : HasDerivAt (fun x ↦ (A * sinh ((L - x) / lam) + B * sinh (x / lam)) / sinh (L / lam)) _ L :=
    (((((hasDerivAt_id' _).const_sub L).div_const lam).sinh.const_mul A).fun_add (((hasDerivAt_id' _).div_const lam).sinh.const_mul B)).div_const (sinh (L / lam))
  rw [hder.deriv]
  simp
  ring

end EndSlopesOfTheSurfacePotential
